import Mathlib

/-!
# Band bending in a trap-rich semiconductor layer: the field at its two faces

A uniform semiconductor layer of thickness L and permittivity ep fills 0 < x < L. A fixed positive oxide charge Qs per area lies at x = 0, and the field vanishes in the oxide and at x = L. The layer is in equilibrium at a fixed Fermi level, with a constant trap density of states g per volume and energy. Free charge is neglected. Poisson's equation for the potential ψ, zero in neutral material, is then lm²·ψ″ = ψ, where lm = √(ep/(q²g)) is the screening length and q the elementary charge. The boundary conditions are −ep·ψ′(0) = Qs and ψ′(L) = 0, with derivatives taken with respect to the depth x. The end potentials are pa = ψ(0) and pb = ψ(L). The quantities L, lm, ep, Qs, pa and pb are taken positive.
-/

open Real

namespace BandBendingInATrapRich

/-- For the potential ψ(x) = [pa·sinh((L − x)/lm) + pb·sinh(x/lm)]/sinh(L/lm), the electric displacement −ep·ψ′(0) at the oxide interface equals (ep/lm)·(pa·cosh(L/lm) − pb)/sinh(L/lm). -/
theorem surface_displacement_from_end_potentials (L lm ep pa pb : ℝ) (hL : 0 < L) (hlm : 0 < lm) (hep : 0 < ep) (hpa : 0 < pa)
    (hpb : 0 < pb) :
    (-ep) * deriv (fun x ↦ (pa * sinh ((L - x) / lm) + pb * sinh (x / lm)) / sinh (L / lm)) 0 = ep / lm * (pa * cosh (L / lm) - pb) / sinh (L / lm) := by
  have hder : HasDerivAt (fun x ↦ (pa * sinh ((L - x) / lm) + pb * sinh (x / lm)) / sinh (L / lm)) _ 0 :=
    (((((hasDerivAt_id' _).const_sub L).div_const lm).sinh.const_mul pa).fun_add (((hasDerivAt_id' _).div_const lm).sinh.const_mul pb)).div_const (sinh (L / lm))
  rw [hder.deriv]
  simp
  ring

/-- The potential ψ(x) = (Qs·lm/ep)·coth(L/lm)·cosh((L − x)/lm)/cosh(L/lm) has zero derivative at x = L, so its field vanishes at the far side of the layer. -/
theorem field_vanishes_at_far_side (Qs L lm ep : ℝ) (hQs : 0 < Qs) (hL : 0 < L) (hlm : 0 < lm) (hep : 0 < ep) :
    deriv (fun x ↦ Qs * lm / (ep * tanh (L / lm)) * cosh ((L - x) / lm) / cosh (L / lm)) L = 0 := by
  have hder : HasDerivAt (fun x ↦ Qs * lm / (ep * tanh (L / lm)) * cosh ((L - x) / lm) / cosh (L / lm)) _ L :=
    ((((hasDerivAt_id' _).const_sub L).div_const lm).cosh.const_mul (Qs * lm / (ep * tanh (L / lm)))).div_const (cosh (L / lm))
  rw [hder.deriv]
  norm_num

end BandBendingInATrapRich
